import Mathlib

/-!
# Reflection from a mirror coated with a thin film: algebraic identities

A plane wave of wavelength λ passes through gas of index 1 and strikes, at angle θ from the normal, a mirror coated with a uniform, isotropic, non-magnetic film of thickness d. Here cc = cos θ, es is the film's relative permittivity, and ww = √(es−sin²θ). The amplitude reflection coefficients are p (infinitely thick film), g (clean mirror) and rfull (coated mirror). Xs = exp(4πi·ww·d/λ) is the round-trip amplitude factor in the film.

The premises, from field continuity, are p = (cc−ww)/(cc+ww) for s polarisation, p = (es·cc−ww)/(es·cc+ww) for p polarisation, and rfull = ((Xs−p²)g+p(1−Xs))/Den, where Den = 1−p·g(1−Xs)−p²Xs. The symbol etas is the relative interference correction to the amplitude g·Xs.

Physically these quantities, except cc, are complex. The theorems treat real values only, with p, g, Xs, ww and cc positive wherever they occur as variables.
-/

open Real

namespace ReflectionFromAMirrorCoatedWith

/-- With es = ww² + 1 − cc², the s-polarisation reflection coefficient of the film surface, (cc − ww)/(cc + ww), equals (1 − es)/(cc + ww)². -/
theorem s_film_reflection_eq_permittivity_form (ww cc es : ℝ) (hww : 0 < ww) (hcc : 0 < cc) (ees : es = ww ^ 2 + 1 - cc ^ 2) :
    (cc - ww) / (cc + ww) = (1 - es) / (cc + ww) ^ 2 := by
  subst ees
  field_simp
  ring

/-- With es = ww² + 1 − cc², the numerator es·cc − ww of the film surface's p-polarisation reflection coefficient, multiplied by its denominator es·cc + ww, equals (es − 1)(es·cos²θ − sin²θ). -/
theorem p_film_reflection_numerator_times_denominator (ww cc es : ℝ) (hww : 0 < ww) (hcc : 0 < cc) (ees : es = ww ^ 2 + 1 - cc ^ 2) :
    (es * cc - ww) * (es * cc + ww) = (es - 1) * (es * cc ^ 2 - (1 - cc ^ 2)) := by
  subst ees
  ring

/-- At Xs = 1, the value for zero film thickness, the coated mirror's amplitude reflection coefficient equals the clean mirror's coefficient g, provided the denominator is nonzero. -/
theorem coated_reflection_eq_clean_mirror_at_unit_round_trip (p g : ℝ) (hp : 0 < p) (hg : 0 < g) (hne : 1 - p ^ 2 * 1 - p * (1 - 1) * g ≠ 0) :
    ((1 - p ^ 2) * g + p * (1 - 1)) / (1 - p ^ 2 * 1 - p * (1 - 1) * g) = g := by
  grind

/-- At Xs = 0, the value for an infinitely thick absorbing film, the coated mirror's amplitude reflection coefficient equals the coefficient p of the film surface alone. -/
theorem coated_reflection_eq_film_surface_at_zero_round_trip (p g : ℝ) (hp : 0 < p) (hg : 0 < g) (hne : 1 - p ^ 2 * 0 - p * (1 - 0) * g ≠ 0) :
    ((0 - p ^ 2) * g + p * (1 - 0)) / (1 - p ^ 2 * 0 - p * (1 - 0) * g) = p := by
  grind

/-- Provided the denominators are nonzero, the coated mirror's amplitude reflection coefficient is the product of the clean mirror's coefficient g, the round-trip factor Xs and the interference factor 1 + etas, where etas = p(1 − Xs)(1 + g²Xs − p·g(1 + Xs))/(g·Xs·Den). -/
theorem coated_reflection_factors_into_round_trip_and_interference (p g Xs Den etas rfull : ℝ) (hp : 0 < p) (hg : 0 < g) (hXs : 0 < Xs)
    (hne : g * Xs * Den ≠ 0) (hne1 : 1 - p ^ 2 * Xs - p * (1 - Xs) * g ≠ 0)
    (eDen : Den = 1 - p * g * (1 - Xs) - p ^ 2 * Xs)
    (eetas : etas = p * (1 - Xs) * (1 + g ^ 2 * Xs - p * g * (1 + Xs)) / (g * Xs * Den))
    (erfull : rfull = ((Xs - p ^ 2) * g + p * (1 - Xs)) / (1 - p ^ 2 * Xs - p * (1 - Xs) * g)) :
    rfull = g * Xs * (1 + etas) := by
  subst erfull eetas eDen
  grind

end ReflectionFromAMirrorCoatedWith
